import Mathlib

/-!
# Trapped ions and the area theorem of the triangular voltage sweep

A planar metal–oxide–semiconductor capacitor undergoes a slow voltage sweep; charges and capacitances are per area. Without ions, an undoped Boltzmann semiconductor at surface potential z carries charge −qz·sinh(z/2), with qz constant. The gate voltage, measured from flat band, is z + qz·sinh(z/2)/cx, where cx is the oxide capacitance. Potentials are in units of the thermal voltage kT/q, capacitances are multiplied by kT/q, and derivatives are with respect to z.

Mobile ions (charge qa) cross the oxide from gate to semiconductor; trapped ions (charge qb) stay at the semiconductor interface. The signed area between current/ramp rate and ion-free capacitance is taken as cb·(qa+qb) − ca·qb. Here ca and cb are mean ratios of ion-free to oxide capacitance over the ion-induced voltage shifts at the sweep's start and end. In the last theorem, qa is instead the total ionic charge, and fs its trapped fraction.
-/

open Real

namespace TrappedIonsAndTheAreaTheorem

/-- For positive surface potential z, the ion-free capacitance, the z-derivative of the gate charge qz·sinh(z/2) divided by that of the gate voltage V, equals cx·(1 − 1/(dV/dz)). -/
theorem ion_free_capacitance_from_surface_potential_slope (z cx qz : ℝ) (hz : 0 < z) (hcx : 0 < cx) (hqz : 0 < qz)
    (hne : deriv (fun z ↦ z + qz * sinh (z / 2) / cx) z ≠ 0) :
    deriv (fun z ↦ qz * sinh (z / 2)) z / deriv (fun z ↦ z + qz * sinh (z / 2) / cx) z = cx * (1 - 1 / deriv (fun z ↦ z + qz * sinh (z / 2) / cx) z) := by
  have hder1 : HasDerivAt (fun z ↦ qz * sinh (z / 2)) _ z :=
    ((hasDerivAt_id' _).div_const 2).sinh.const_mul qz
  have hder2 : HasDerivAt (fun z ↦ z + qz * sinh (z / 2) / cx) _ z :=
    (hasDerivAt_id' _).fun_add ((((hasDerivAt_id' _).div_const 2).sinh.const_mul qz).div_const cx)
  rw [hder1.deriv, hder2.deriv]
  field_simp
  ring

/-- For positive surface potential z, the ion-free capacitance equals the series combination of the oxide capacitance cx and the semiconductor capacitance qz·cosh(z/2)/2. -/
theorem ion_free_capacitance_is_series_combination (z cx qz : ℝ) (hz : 0 < z) (hcx : 0 < cx) (hqz : 0 < qz)
    (hne : deriv (fun z ↦ z + qz * sinh (z / 2) / cx) z ≠ 0) :
    deriv (fun z ↦ qz * sinh (z / 2)) z / deriv (fun z ↦ z + qz * sinh (z / 2) / cx) z = cx * (qz * cosh (z / 2) / 2) / (cx + qz * cosh (z / 2) / 2) := by
  have hder1 : HasDerivAt (fun z ↦ qz * sinh (z / 2)) _ z :=
    ((hasDerivAt_id' _).div_const 2).sinh.const_mul qz
  have hder2 : HasDerivAt (fun z ↦ z + qz * sinh (z / 2) / cx) _ z :=
    (hasDerivAt_id' _).fun_add ((((hasDerivAt_id' _).div_const 2).sinh.const_mul qz).div_const cx)
  rw [hder1.deriv, hder2.deriv]
  field_simp

/-- The area expression cb·(qa + qb) − ca·qb equals the mobile charge qa, minus (1 − cb) times the total ionic charge, plus (1 − ca) times the trapped charge. -/
theorem area_eq_mobile_charge_with_end_point_terms (qa qb ca cb : ℝ) (hqa : 0 < qa) (hqb : 0 < qb) (hca : 0 < ca) (hcb : 0 < cb) :
    cb * (qa + qb) - ca * qb = qa - (1 - cb) * (qa + qb) + (1 - ca) * qb := by
  ring

/-- Taking the total ionic charge qa in place of the mobile charge (1 − fs)·qa gives a relative error of fs/(1 − fs), for a trapped fraction fs ≠ 1. -/
theorem relative_error_of_counting_trapped_ions (qa fs : ℝ) (hqa : 0 < qa) (hfs : 0 < fs) (hne : (1 - fs) * qa ≠ 0) (hne1 : 1 - fs ≠ 0) :
    (qa - (1 - fs) * qa) / ((1 - fs) * qa) = fs / (1 - fs) := by
  field_simp
  ring

end TrappedIonsAndTheAreaTheorem
